import Mathlib

/-!
# Barrier of concerted dissociative electron transfer: the bond energy adds to the reorganisation energy

An excited donor transfers an electron while the acceptor's bond breaks. Premises: classical coordinates, zero electronic coupling, a linear medium, a Morse bond in the reactant, only its repulsive part in the product. The free energies are

Gᵣ = ls·x² + Ds·u²,
Gₚ = G0s + ls·(1−x)² + Ds·(1−u)².

Here x is the medium's polarisation (reactant equilibrium 0, product 1), u = 1−exp(−s), s the bond stretch times the Morse range parameter, ls the solvent reorganisation energy, Ds the bond energy, G0s the reaction free energy, and gs = G0s−Ds the free energy of electron transfer to the separated radical. Write Λ = ls+Ds and α = (1+G0s/Λ)/2. The barrier formula is (Λ/4)·(1+G0s/Λ)² = Λα².

With two medium modes, z1, z2, z3 are their scaled coordinates and u; the weights w1, w2, w3 are their reorganisation energies and Ds; aa stands for α.
-/

open Real

namespace BarrierOfConcertedDissociativeElectronTransfer

/-- The gap Gₚ − Gᵣ between product and reactant equals G0s + Λ − 2(ls·x + Ds·u), with no quadratic term in x or u. -/
theorem energy_gap_linear_in_polarisation_and_bond_coordinate (x u G0s Ds ls : ℝ) (hDs : 0 < Ds) (hls : 0 < ls) :
    G0s + ls * (1 - x) ^ 2 + Ds * (1 - u) ^ 2 - (ls * x ^ 2 + Ds * u ^ 2) = G0s + ls + Ds - 2 * (ls * x + Ds * u) := by
  ring

/-- The reactant free energy equals (ls·x + Ds·u)²/Λ plus (ls·Ds/Λ)·(x − u)². -/
theorem reactant_energy_as_sum_of_two_squares (x u Ds ls : ℝ) (hDs : 0 < Ds) (hls : 0 < ls) :
    ls * x ^ 2 + Ds * u ^ 2 = (ls * x + Ds * u) ^ 2 / (ls + Ds) + ls * Ds / (ls + Ds) * (x - u) ^ 2 := by
  field_simp
  ring

/-- At x = u = α the reactant free energy equals (Λ/4)·(1 + G0s/Λ)². -/
theorem reactant_energy_at_alpha_eq_barrier_formula (G0s Ds ls : ℝ) (hDs : 0 < Ds) (hls : 0 < ls) :
    ls * ((1 + G0s / (ls + Ds)) / 2) ^ 2 + Ds * ((1 + G0s / (ls + Ds)) / 2) ^ 2 = (ls + Ds) / 4 * (1 + G0s / (ls + Ds)) ^ 2 := by
  ring

/-- At x = u = α the product free energy also equals (Λ/4)·(1 + G0s/Λ)². -/
theorem product_energy_at_alpha_eq_barrier_formula (G0s Ds ls : ℝ) (hDs : 0 < Ds) (hls : 0 < ls) :
    G0s + ls * (1 - (1 + G0s / (ls + Ds)) / 2) ^ 2 + Ds * (1 - (1 + G0s / (ls + Ds)) / 2) ^ 2 = (ls + Ds) / 4 * (1 + G0s / (ls + Ds)) ^ 2 := by
  field_simp
  ring

/-- At the reactant geometry, x = 0 and s = 0, the product free energy lies ls + Ds above its plateau G0s. -/
theorem product_energy_at_reactant_geometry (G0s Ds ls : ℝ) (hDs : 0 < Ds) (hls : 0 < ls) :
    G0s + ls * (1 - 0) ^ 2 + Ds * exp ((-2) * 0) = G0s + ls + Ds := by
  norm_num

/-- For any scaled stretch s, the product and reactant free energies are equal at the polarisation x = (G0s + ls + Ds·exp(−2s) − Ds·(1 − exp(−s))²)/(2·ls). -/
theorem surfaces_cross_at_given_stretch (s G0s Ds ls : ℝ) (hDs : 0 < Ds) (hls : 0 < ls) :
    G0s + ls * (1 - (G0s + ls + Ds * exp ((-2) * s) - Ds * (1 - exp (-s)) ^ 2) / (2 * ls)) ^ 2 + Ds * exp ((-2) * s) = (G0s + ls + Ds * exp ((-2) * s) - Ds * (1 - exp (-s)) ^ 2) ^ 2 / (4 * ls) + Ds * (1 - exp (-s)) ^ 2 := by
  field_simp
  ring

/-- With three coordinates, the gap between the product free energy G0s + Σwₖ(1 − zₖ)² and the reactant free energy Σwₖzₖ² equals G0s + Σwₖ − 2Σwₖzₖ. -/
theorem three_coordinate_energy_gap_linear (G0s z1 z2 z3 w1 w2 w3 : ℝ) (hw1 : 0 < w1) (hw2 : 0 < w2) (hw3 : 0 < w3) :
    G0s + w1 * (1 - z1) ^ 2 + w2 * (1 - z2) ^ 2 + w3 * (1 - z3) ^ 2 - (w1 * z1 ^ 2 + w2 * z2 ^ 2 + w3 * z3 ^ 2) = G0s + w1 + w2 + w3 - 2 * (w1 * z1 + w2 * z2 + w3 * z3) := by
  ring

/-- On the plane Σwₖzₖ = aa·Σwₖ, whose equation is used to eliminate z3, the reactant free energy Σwₖzₖ² minus Σwₖ(zₖ − aa)² equals (Σwₖ)·aa². -/
theorem three_coordinate_reactant_energy_on_plane (z1 z2 aa w1 w2 w3 : ℝ) (hw1 : 0 < w1) (hw2 : 0 < w2) (hw3 : 0 < w3) :
    w1 * z1 ^ 2 + w2 * z2 ^ 2 + w3 * ((aa * (w1 + w2 + w3) - w1 * z1 - w2 * z2) / w3) ^ 2 - w1 * (z1 - aa) ^ 2 - w2 * (z2 - aa) ^ 2 - w3 * ((aa * (w1 + w2 + w3) - w1 * z1 - w2 * z2) / w3 - aa) ^ 2 = (w1 + w2 + w3) * aa ^ 2 := by
  field_simp
  ring

/-- At fixed ls and Ds, the derivative of the barrier formula with respect to the reaction free energy G0s is α. -/
theorem barrier_slope_in_reaction_free_energy_eq_alpha (G0s Ds ls : ℝ) (hDs : 0 < Ds) (hls : 0 < ls) :
    deriv (fun G0s ↦ (ls + Ds) / 4 * (1 + G0s / (ls + Ds)) ^ 2) G0s = (1 + G0s / (ls + Ds)) / 2 := by
  have hder : HasDerivAt (fun G0s ↦ (ls + Ds) / 4 * (1 + G0s / (ls + Ds)) ^ 2) _ G0s :=
    ((((hasDerivAt_id' _).div_const (ls + Ds)).const_add 1).fun_pow 2).const_mul ((ls + Ds) / 4)
  rw [hder.deriv]
  grind

/-- With G0s = Ds + gs, the barrier formula becomes (ls + 2·Ds + gs)²/(4(ls + Ds)). -/
theorem barrier_with_bond_energy_in_reaction_free_energy (gs Ds ls : ℝ) (hDs : 0 < Ds) (hls : 0 < ls) :
    (ls + Ds) / 4 * (1 + (Ds + gs) / (ls + Ds)) ^ 2 = (ls + 2 * Ds + gs) ^ 2 / (4 * (ls + Ds)) := by
  field_simp
  ring

/-- At fixed gs and ls, the derivative of the barrier formula with respect to the bond energy Ds is α(2 − α), with α taken at G0s = Ds + gs. -/
theorem barrier_slope_in_bond_energy (gs Ds ls : ℝ) (hDs : 0 < Ds) (hls : 0 < ls) :
    deriv (fun Ds ↦ (ls + 2 * Ds + gs) ^ 2 / (4 * (ls + Ds))) Ds = (1 + (Ds + gs) / (ls + Ds)) / 2 * (2 - (1 + (Ds + gs) / (ls + Ds)) / 2) := by
  have hder : HasDerivAt (fun Ds ↦ (ls + 2 * Ds + gs) ^ 2 / (4 * (ls + Ds))) _ Ds :=
    (((((hasDerivAt_id' _).const_mul 2).const_add ls).add_const gs).fun_pow 2).fun_div (((hasDerivAt_id' _).const_add ls).const_mul 4) (by positivity)
  rw [hder.deriv]
  field_simp
  ring

end BarrierOfConcertedDissociativeElectronTransfer
